import Mathlib

/-!
# Escape of secondary electrons from planar, spherical and cylindrical electrodes

Secondary electrons leave a positive electrode with cosine-law directions and energy spectrum 6·ph²·En/(En+ph)⁴, move classically without collisions, space charge or magnetic field, and are absorbed on reaching the collector (escape) or returning. En is the initial kinetic energy, ph the work function, Us the potential energy gained crossing the gap, q = Us/ph, and sg = sin²θ, with θ the emission angle from the normal. For concentric spheres or coaxial cylinders, x is gap width divided by electrode radius and g = 1−1/(1+x)²; y also denotes g. Taken as given are the escape fraction for parallel planes, F₀(Us) = 1/(1+q)²; the share with En > Us, F_E = (1+3q)/(1+q)³; and the escape fraction for spheres, F_s = [F₀(Us)−g·F₀(Us/g)]/(1−g). The fraction for cylinders, F_c, is F_s with g replaced by g·cos²ψ, averaged over the emission azimuth ψ.
-/

open Real

namespace EscapeOfSecondaryElectronsFromPlanar

/-- The share F_E of electrons with enough energy to cross the gap equals the planar escape fraction F₀ times 1 + 2q/(1+q). -/
theorem energy_ceiling_as_multiple_of_planar_fraction (q : ℝ) (hq : 0 < q) :
    (1 + 3 * q) / (1 + q) ^ 3 = (1 + 2 * q / (1 + q)) / (1 + q) ^ 2 := by
  field_simp
  ring

/-- Of the electrons with enough energy to cross, the share 1 − F₀/F_E that a planar field turns back equals 2q/(1+3q). -/
theorem share_turned_back_by_planar_field (q : ℝ) (hq : 0 < q) :
    1 - 1 / (1 + q) ^ 2 / ((1 + 3 * q) / (1 + q) ^ 3) = 2 * q / (1 + 3 * q) := by
  field_simp
  ring

/-- Between concentric spheres the radial kinetic energy is En − Us(1−s)/(1−1/(1+x)) − En·sg·s², where s is the electrode radius divided by the distance from the centre. At the collector, s = 1/(1+x), this expression reduces to En − Us − En·sg/(1+x)². -/
theorem sphere_radial_energy_at_collector (En Us x sg : ℝ) (hEn : 0 < En) (hUs : 0 < Us) (hx : 0 < x) (hsg : 0 < sg)
    (hne : 1 - 1 / (1 + x) ≠ 0) :
    En - Us * (1 - 1 / (1 + x)) / (1 - 1 / (1 + x)) - En * sg * (1 / (1 + x)) ^ 2 = En - Us - En * sg / (1 + x) ^ 2 := by
  grind

/-- The expression (1 − Us/En)/(1−g), which is the escape probability for spheres at energies between Us and Us/g, differs from 1 by g/(1−g) times the planar expression 1 − Us/En with Us replaced by Us/g. -/
theorem sphere_escape_branch_excess_has_planar_form (En Us g : ℝ) (hEn : 0 < En) (hUs : 0 < Us) (hg : 0 < g) (hne : 1 - g ≠ 0) :
    (1 - Us / En) / (1 - g) - 1 = g * (1 - Us / g / En) / (1 - g) := by
  field_simp
  ring

/-- Inserting the planar fractions F₀(Us) and F₀(Us/g) into F_s gives F_s/F₀ = (1−δ)/(1−g), where δ = g³(1+q)²/(g+q)². -/
theorem sphere_to_planar_ratio_closed_form (q g : ℝ) (hq : 0 < q) (hg : 0 < g) (hne : 1 - g ≠ 0) :
    (1 / (1 + q) ^ 2 - g / (1 + q / g) ^ 2) * (1 + q) ^ 2 / (1 - g) = (1 - g ^ 3 * (1 + q) ^ 2 / (g + q) ^ 2) / (1 - g) := by
  field_simp

/-- For g ≠ 1 the factor 1−g cancels from the ratio of spherical to planar escape fractions, leaving F_s/F₀ = 1 + gq[q + (2+q)g]/(g+q)². -/
theorem sphere_to_planar_ratio_as_one_plus_excess (q g : ℝ) (hq : 0 < q) (hg : 0 < g) (hne : 1 - g ≠ 0) :
    (1 - g ^ 3 * (1 + q) ^ 2 / (g + q) ^ 2) / (1 - g) = 1 + g * q * (q + (2 + q) * g) / (g + q) ^ 2 := by
  field_simp
  ring

/-- At fixed work function, the logarithm of the planar escape fraction F₀ = ph²/(ph+Us)² has the derivative −2/(ph+Us) with respect to the barrier energy Us. -/
theorem log_planar_fraction_derivative_in_barrier_energy (ph Us : ℝ) (hph : 0 < ph) (hUs : 0 < Us) :
    deriv (fun Us ↦ log (ph ^ 2 / (ph + Us) ^ 2)) Us = (-2) / (ph + Us) := by
  have hder : HasDerivAt (fun Us ↦ log (ph ^ 2 / (ph + Us) ^ 2)) _ Us :=
    ((hasDerivAt_const _ (ph ^ 2)).fun_div (((hasDerivAt_id' _).const_add ph).fun_pow 2) (by positivity)).log (by positivity)
  rw [hder.deriv]
  field_simp
  ring

/-- Resolved into partial fractions in g, the ratio F_s/F₀ is (1+q)² − q²(3+2q)/(q+g) + q³(1+q)/(q+g)². -/
theorem sphere_to_planar_ratio_partial_fractions (q g : ℝ) (hq : 0 < q) (hg : 0 < g) :
    1 + g * q * (q + (2 + q) * g) / (g + q) ^ 2 = (1 + q) ^ 2 - q ^ 2 * (3 + 2 * q) / (q + g) + q ^ 3 * (1 + q) / (q + g) ^ 2 := by
  field_simp
  ring

/-- Minus the derivative with respect to q of 1/√(q(q+y)), the known azimuthal mean of 1/(q + y·cos²ψ) used for cylinders, equals (2q+y)/(2[q(q+y)]^(3/2)). -/
theorem negative_q_derivative_of_azimuthal_mean (q y : ℝ) (hq : 0 < q) (hy : 0 < y) :
    -deriv (fun q ↦ 1 / √(q * (q + y))) q = (2 * q + y) / (2 * (√(q * (q + y))) ^ 3) := by
  have hder : HasDerivAt (fun q ↦ 1 / √(q * (q + y))) _ q :=
    (hasDerivAt_const _ 1).fun_div (((hasDerivAt_id' _).fun_mul ((hasDerivAt_id' _).add_const y)).sqrt (by positivity)) (by positivity)
  rw [hder.deriv]
  ring

/-- At g = 1, the limit of a cylinder much thinner than the gap, the closed expression for F_c/F₀ simplifies to (1+q)² − q^(3/2)(5+2q)/(2√(1+q)). -/
theorem cylinder_to_planar_ratio_at_thin_line_limit (q : ℝ) (hq : 0 < q) :
    (1 + q) ^ 2 - (√q) ^ 3 * (3 + 2 * q) / √(q + 1) + (√q) ^ 3 * (1 + q) * (2 * q + 1) / (2 * (√(q + 1)) ^ 3) = (1 + q) ^ 2 - (√q) ^ 3 * (5 + 2 * q) / (2 * √(1 + q)) := by
  grind

end EscapeOfSecondaryElectronsFromPlanar
